import Mathlib

/-!
# Magnetoresistance and Hall coefficient of a two-pocket metal

A metal has one electron pocket and one hole pocket, both isotropic and parabolic in the plane perpendicular to a magnetic field B0. Each pocket has a single drift velocity, and in the steady state the electric and magnetic forces balance friction linear in the drift velocities.

The positive numbers a and b are the elementary charge times the electron and hole density. Per volume, he and hh are the friction coefficients of electrons and holes against the lattice, and lam is that between the pockets. Abbreviations are ds = b − a, Gs = he + hh, D0s = he·hh + lam·Gs, As = b²·he + a²·hh + lam·ds² and Ks = b·he − a·hh + lam·ds. The resistivity is ρ_xx in the plane, and the Hall coefficient is ρ_yx/B0, positive for holes.
-/

open Real

namespace MagnetoresistanceAndHallCoefficientOfA

/-- The combination As − ds·Ks of the friction coefficients and charge densities equals a·b times the total lattice friction Gs. -/
theorem as_sub_ds_mul_ks_eq_a_mul_b_mul_gs (a b he hh lam ds As Gs Ks : ℝ) (ha : 0 < a) (hb : 0 < b) (hhe : 0 < he) (hhh : 0 < hh)
    (hlam : 0 < lam) (eds : ds = b - a) (eAs : As = b ^ 2 * he + a ^ 2 * hh + lam * ds ^ 2)
    (eGs : Gs = he + hh) (eKs : Ks = b * he - a * hh + lam * ds) :
    As - ds * Ks = a * b * Gs := by
  subst eKs eGs eAs eds
  ring

/-- For unequal densities, the strong-field limit Gs/ds² of the resistivity minus its zero-field value D0s/As equals (b·he + a·hh)²/(As·ds²). -/
theorem strong_field_sub_zero_field_resistivity (a b he hh lam ds As Gs D0s : ℝ) (ha : 0 < a) (hb : 0 < b) (hhe : 0 < he) (hhh : 0 < hh)
    (hlam : 0 < lam) (hne : ds ^ 2 ≠ 0) (hne1 : As ≠ 0) (hne2 : As * ds ^ 2 ≠ 0)
    (eds : ds = b - a) (eAs : As = b ^ 2 * he + a ^ 2 * hh + lam * ds ^ 2)
    (eGs : Gs = he + hh) (eD0s : D0s = he * hh + lam * Gs) :
    Gs / ds ^ 2 - D0s / As = (b * he + a * hh) ^ 2 / (As * ds ^ 2) := by
  subst eD0s eGs eAs eds
  grind

/-- At equal electron and hole densities, the model's formula for the resistivity reduces to its zero-field value plus B0²/(he + hh). -/
theorem resistivity_at_equal_densities (a he hh lam B0 : ℝ) (ha : 0 < a) (hhe : 0 < he) (hhh : 0 < hh) (hlam : 0 < lam)
    (hB0 : 0 < B0)
    (hne : (a ^ 2 * he + a ^ 2 * hh + lam * (a - a) ^ 2) ^ 2 + a ^ 2 * a ^ 2 * (a - a) ^ 2 * B0 ^ 2 ≠ 0) :
    ((a ^ 2 * he + a ^ 2 * hh + lam * (a - a) ^ 2) * (he * hh + lam * (he + hh)) + a ^ 2 * a ^ 2 * (he + hh) * B0 ^ 2) / ((a ^ 2 * he + a ^ 2 * hh + lam * (a - a) ^ 2) ^ 2 + a ^ 2 * a ^ 2 * (a - a) ^ 2 * B0 ^ 2) = (he * hh + lam * (he + hh)) / (a ^ 2 * (he + hh)) + B0 ^ 2 / (he + hh) := by
  field_simp
  ring

/-- At equal electron and hole densities, the model's formula for the Hall coefficient reduces to (he − hh)/(a·(he + hh)), which does not contain the magnetic field. -/
theorem hall_coefficient_at_equal_densities (a he hh lam B0 : ℝ) (ha : 0 < a) (hhe : 0 < he) (hhh : 0 < hh) (hlam : 0 < lam)
    (hB0 : 0 < B0)
    (hne : (a ^ 2 * he + a ^ 2 * hh + lam * (a - a) ^ 2) ^ 2 + a ^ 2 * a ^ 2 * (a - a) ^ 2 * B0 ^ 2 ≠ 0) :
    ((a ^ 2 * he + a ^ 2 * hh + lam * (a - a) ^ 2) * (a * he - a * hh + lam * (a - a)) + a * a * (a - a) * (he * hh + lam * (he + hh) + a * a * B0 ^ 2)) / ((a ^ 2 * he + a ^ 2 * hh + lam * (a - a) ^ 2) ^ 2 + a ^ 2 * a ^ 2 * (a - a) ^ 2 * B0 ^ 2) = (he - hh) / (a * (he + hh)) := by
  field_simp
  ring

/-- The expression As/(a·b), which for unequal densities is |ds| times the field where the resistivity is midway between its zero-field and strong-field values, equals he + hh when b = a. -/
theorem crossover_expression_at_equal_densities (a he hh lam : ℝ) (ha : 0 < a) (hhe : 0 < he) (hhh : 0 < hh) (hlam : 0 < lam) :
    (a ^ 2 * he + a ^ 2 * hh + lam * (a - a) ^ 2) / (a * a) = he + hh := by
  field_simp
  ring

end MagnetoresistanceAndHallCoefficientOfA
